import Mathlib

/-!
# Harmonic etch-rate law of a ring-containing film and the error of linear interpolation

An organic film is plasma-etched. Its ring parameter r is the mass fraction of ring carbon; everything else is the remainder. The two components are uniformly mixed, have equal density and additive volumes, and are removed in sequence along each column, without pauses, at constant rates a (ring carbon) and b (remainder). A film of thickness L then takes the time rL/a + (1−r)L/b, so its rate R obeys the harmonic law 1/R = r/a + (1−r)/b. The linear rule is R_lin = ra + (1−r)b, with error factor R_lin/R. Write s = rb + (1−r)a, and k = b/a for the rate contrast. Two reference films with the same a and b have ring parameters p and q and rates z and w, respectively; x locates a third film at r = (1−x)p + xq. All variables are taken positive and all denominators nonzero.
-/

open Real

namespace HarmonicEtchRateLawOfA

/-- The fraction of the total etch time spent on ring carbon is θ = rb/s, independent of the film thickness L. -/
theorem ring_carbon_time_fraction (a b L r : ℝ) (ha : 0 < a) (hb : 0 < b) (hL : 0 < L) (hr : 0 < r)
    (hne : r * L / a + (1 - r) * L / b ≠ 0) (hne1 : r * b + (1 - r) * a ≠ 0) :
    r * L / a / (r * L / a + (1 - r) * L / b) = r * b / (r * b + (1 - r) * a) := by
  field_simp

/-- The average θa + (1−θ)b of the component rates, weighted with the time fraction θ = rb/s, equals the harmonic rate R. -/
theorem harmonic_rate_eq_time_weighted_average (a b r : ℝ) (ha : 0 < a) (hb : 0 < b) (hr : 0 < r) (hne : r * b + (1 - r) * a ≠ 0)
    (hne1 : r / a + (1 - r) / b ≠ 0) :
    a * r * b / (r * b + (1 - r) * a) + b * (1 - r * b / (r * b + (1 - r) * a)) = 1 / (r / a + (1 - r) / b) := by
  grind

/-- The time fraction θ = rb/s of ring carbon differs from its mass fraction by θ − r = r(1−r)(b−a)/s. -/
theorem time_fraction_minus_mass_fraction (a b r : ℝ) (ha : 0 < a) (hb : 0 < b) (hr : 0 < r) (hne : r * b + (1 - r) * a ≠ 0) :
    r * b / (r * b + (1 - r) * a) - r = r * (1 - r) * (b - a) / (r * b + (1 - r) * a) := by
  field_simp
  ring

/-- The error factor, the product of R_lin and 1/R, expands to r² + (1−r)² + r(1−r)(a/b + b/a). -/
theorem error_factor_expansion (a b r : ℝ) (ha : 0 < a) (hb : 0 < b) (hr : 0 < r) :
    (r * a + (1 - r) * b) * (r / a + (1 - r) / b) = r ^ 2 + (1 - r) ^ 2 + r * (1 - r) * (a / b + b / a) := by
  field_simp
  ring

/-- The difference between the linear rule and the harmonic rate is R_lin − R = r(1−r)(b−a)²/s. -/
theorem linear_minus_harmonic_rate (a b r : ℝ) (ha : 0 < a) (hb : 0 < b) (hr : 0 < r) (hne : r / a + (1 - r) / b ≠ 0)
    (hne1 : r * b + (1 - r) * a ≠ 0) :
    r * a + (1 - r) * b - 1 / (r / a + (1 - r) / b) = r * (1 - r) * (b - a) ^ 2 / (r * b + (1 - r) * a) := by
  grind

/-- At r = 1/2 the error factor R_lin/R equals (a+b)²/(4ab). -/
theorem error_factor_at_half_ring_fraction (a b : ℝ) (ha : 0 < a) (hb : 0 < b) :
    (1 / 2 * a + (1 - 1 / 2) * b) * (1 / 2 / a + (1 - 1 / 2) / b) = (a + b) ^ 2 / (4 * a * b) := by
  field_simp
  ring

/-- With b = ka, the error factor (a+b)²/(4ab) at r = 1/2 becomes (1+k)²/(4k), which depends on the rate contrast alone. -/
theorem error_factor_at_half_in_terms_of_rate_contrast (a k : ℝ) (ha : 0 < a) (hk : 0 < k) :
    (a + k * a) ^ 2 / (4 * a * (k * a)) = (1 + k) ^ 2 / (4 * k) := by
  field_simp

/-- The difference between the linear rule and the harmonic rate can be written as R_lin − R = a + b − s − ab/s. -/
theorem rate_difference_in_terms_of_s (a b r : ℝ) (ha : 0 < a) (hb : 0 < b) (hr : 0 < r) (hne : r / a + (1 - r) / b ≠ 0)
    (hne1 : r * b + (1 - r) * a ≠ 0) :
    r * a + (1 - r) * b - 1 / (r / a + (1 - r) / b) = a + b - (r * b + (1 - r) * a) - a * b / (r * b + (1 - r) * a) := by
  field_simp
  ring

/-- The derivative of the linear rule R_lin with respect to the ring parameter r is −(b−a). -/
theorem linear_rule_slope (a b r : ℝ) (ha : 0 < a) (hb : 0 < b) (hr : 0 < r) :
    deriv (fun r ↦ r * a + (1 - r) * b) r = -(b - a) := by
  have hder : HasDerivAt (fun r ↦ r * a + (1 - r) * b) _ r :=
    ((hasDerivAt_id' _).mul_const a).fun_add (((hasDerivAt_id' _).const_sub 1).mul_const b)
  rw [hder.deriv]
  ring

/-- Under the harmonic law, the reciprocal rate at the ring parameter (1−x)p + xq is 1−x times the reciprocal rate at p plus x times the reciprocal rate at q. -/
theorem reciprocal_rate_interpolates_linearly (a b x p q : ℝ) (ha : 0 < a) (hb : 0 < b) (hx : 0 < x) (hp : 0 < p) (hq : 0 < q) :
    ((1 - x) * p + x * q) / a + (1 - ((1 - x) * p + x * q)) / b = (1 - x) * (p / a + (1 - p) / b) + x * (q / a + (1 - q) / b) := by
  ring

/-- The chord (1−x)z + xw between the two reference rates, multiplied by the interpolated reciprocal rate (1−x)/z + x/w, equals 1 + x(1−x)(z−w)²/(zw). -/
theorem chord_error_factor (z w x : ℝ) (hz : 0 < z) (hw : 0 < w) (hx : 0 < x) :
    ((1 - x) * z + x * w) * ((1 - x) / z + x / w) = 1 + x * (1 - x) * (z - w) ^ 2 / (z * w) := by
  field_simp
  ring

end HarmonicEtchRateLawOfA
